import Mathlib

/-!
# Strain and nucleation work of an iron disilicide nucleus in silicon

A spherical FeSi₂ nucleus forms in silicon supersaturated with dissolved iron. The nucleus is rigid and bonded to an infinite, isotropic, linearly elastic matrix. Its radius is Rp, and mf is the linear misfit: the stress-free nucleus has 1 + mf times the radius of the stress-free cavity it fills. To leading order in mf, the matrix at distance rho from the nucleus centre is displaced radially outwards by u = mf·Rp³/rho².

The work of forming a nucleus of radius r is taken as 4πr²·y − (4π/3)r³·gv. Here y is the interface energy per area, and gv is the chemical driving force minus the elastic strain energy, both per volume of nucleus. For positive gv, this work has its maximum at the critical radius 2y/gv.
-/

open Real

namespace StrainAndNucleationWorkOfAn

/-- For a positive misfit, the radial strain and the two equal tangential strains in the matrix around the nucleus add up to zero. -/
theorem matrix_strains_sum_to_zero (rho Rp mf u : ℝ) (hrho : 0 < rho) (hRp : 0 < Rp) (hmf : 0 < mf)
    (eu : u = mf * Rp ^ 3 / rho ^ 2) :
    deriv (fun rho ↦ mf * Rp ^ 3 / rho ^ 2) rho + 2 * u / rho = 0 := by
  subst eu
  have hder : HasDerivAt (fun rho ↦ mf * Rp ^ 3 / rho ^ 2) _ rho :=
    (hasDerivAt_const _ (mf * Rp ^ 3)).fun_div ((hasDerivAt_id' _).fun_pow 2) (by positivity)
  rw [hder.deriv]
  field_simp
  ring

/-- At the critical radius 2y/gv, the work of forming the nucleus equals 16πy³/(3gv²). -/
theorem formation_work_at_critical_radius (gv y : ℝ) (hgv : 0 < gv) (hy : 0 < y) :
    4 * π * (2 * y / gv) ^ 2 * y - 4 * π * (2 * y / gv) ^ 3 * gv / 3 = 16 * π * y ^ 3 / (3 * gv ^ 2) := by
  field_simp
  ring

end StrainAndNucleationWorkOfAn
